import Mathlib

/-!
# EWMA run-to-run control under an IMA(1,1) disturbance

An EWMA controller resets a recipe after each run to hold a linear process at its target. The disturbance is IMA(1,1): its change from one run to the next is the new shock minus q times the previous shock, with |q| < 1. Shocks are uncorrelated, with mean zero and constant variance.

The effective weight k is the EWMA weight times the true process gain divided by the model gain, with 0 < k < 2, and f = 1 − k. The gap is the next output error minus the next shock; Gs is its steady-state mean square divided by the shock variance.

Dold and Dnew are the disturbances in two successive runs, and eold and enew are the shocks in those runs. Each disturbance is a level plus that run's shock, and a fraction 1 − q of the shock passes into the next level; lev is the level in the earlier run.
-/

open Real

namespace EwmaRunToRunControlUnder

/-- The steady-state output variance divided by the shock variance, written as (1 + q² − 2qf)/(1 − f²), equals 1 + (f − q)²/(1 − f²). -/
theorem output_variance_ratio_eq_one_add_excess (f q : ℝ) (hf : 0 < f) (hq : 0 < q) (hne : 1 - f ^ 2 ≠ 0) :
    (1 + q ^ 2 - 2 * q * f) / (1 - f ^ 2) = 1 + (f - q) ^ 2 / (1 - f ^ 2) := by
  field_simp
  ring

/-- If the disturbance is a level plus a shock, and a fraction 1 − q of the earlier shock passes into the level, then the disturbance changes between the two runs by the new shock minus q times the earlier one. -/
theorem disturbance_increment_of_level_and_shocks (q lev enew eold Dnew Dold : ℝ) (hq : 0 < q) (eDnew : Dnew = lev + (1 - q) * eold + enew)
    (eDold : Dold = lev + eold) :
    Dnew - Dold = enew - q * eold := by
  subst eDold eDnew
  ring

/-- The value Gs = (1 − k − q)²/(1 − (1 − k)²) is unchanged when it is multiplied by (1 − k)² and (1 − k − q)² is added, which is the run-to-run recursion for the mean-square gap divided by the shock variance. -/
theorem scaled_mean_square_gap_fixed_point (q k Gs : ℝ) (hq : 0 < q) (hk : 0 < k) (hne : 1 - (1 - k) ^ 2 ≠ 0)
    (eGs : Gs = (1 - k - q) ^ 2 / (1 - (1 - k) ^ 2)) :
    (1 - k) ^ 2 * Gs + (1 - k - q) ^ 2 = Gs := by
  subst eGs
  field_simp
  ring

end EwmaRunToRunControlUnder
